import Mathlib

/-!
# Crack resistance of two bent arms bridged by a constant traction

A debond separates two identical linear elastic Euler–Bernoulli arms, opened by equal and opposite moments. Behind the tip, ligaments pull the faces together with a constant closing force s per unit area, over a bridged zone of length l from x = 0 to the tip at x = l. B is the bending stiffness of one arm per unit width, and k is the curvature of an arm at the tip, where the arms are built in.

During growth the moment per unit width is M = B·k + s·l²/2, and the tip toughness is B·k². The deflection of one arm in the bridged zone is M·(l − x)²/(2B) − s·(l⁴/4 − x·l³/3 + x⁴/12)/(2B). dcon is the opening between the faces at x = 0, and Jcon = M²/B is the resistance, the applied energy release rate during growth.
-/

open Real

namespace CrackResistanceOfTwoBentArms

/-- Twice the deflection of one arm at x = 0 equals the opening k·l² + s·l⁴/(4B). -/
theorem opening_eq_twice_arm_deflection (l s B k dcon : ℝ) (hl : 0 < l) (hs : 0 < s) (hB : 0 < B) (hk : 0 < k)
    (edcon : dcon = k * l ^ 2 + s * l ^ 4 / (4 * B)) :
    2 * ((B * k + s * l ^ 2 / 2) * (l - 0) ^ 2 / (2 * B) - s * (l ^ 4 / 4 - 0 * l ^ 3 / 3 + 0 ^ 4 / 12) / (2 * B)) = dcon := by
  subst edcon
  field_simp
  ring

/-- The resistance M²/B equals the tip toughness B·k² plus the constant traction times the opening at x = 0. -/
theorem resistance_eq_tip_toughness_add_traction_mul_opening (l s B k Jcon dcon : ℝ) (hl : 0 < l) (hs : 0 < s) (hB : 0 < B) (hk : 0 < k)
    (eJcon : Jcon = (B * k + s * l ^ 2 / 2) ^ 2 / B)
    (edcon : dcon = k * l ^ 2 + s * l ^ 4 / (4 * B)) :
    Jcon = B * k ^ 2 + s * dcon := by
  subst edcon eJcon
  field_simp
  ring

/-- The derivative of the resistance with respect to the length of the bridged zone, at fixed traction, stiffness and tip curvature, is 2·s·k·l + s²·l³/B. -/
theorem deriv_resistance_wrt_bridged_length (l s B k : ℝ) (hl : 0 < l) (hs : 0 < s) (hB : 0 < B) (hk : 0 < k) :
    deriv (fun l ↦ (B * k + s * l ^ 2 / 2) ^ 2 / B) l = 2 * s * k * l + s ^ 2 * l ^ 3 / B := by
  have hder : HasDerivAt (fun l ↦ (B * k + s * l ^ 2 / 2) ^ 2 / B) _ l :=
    ((((((hasDerivAt_id' _).fun_pow 2).const_mul s).div_const 2).const_add (B * k)).fun_pow 2).div_const B
  rw [hder.deriv]
  field_simp
  ring

end CrackResistanceOfTwoBentArms
